import Mathlib

/-!
# Grain-boundary opening below a free surface: Airy function and energy balance

An isotropic elastic half-space in plane strain has a flat free surface at depth z = 0. Matter inserted into a grain boundary normal to the surface opens it. A layer of constant width that reaches from the surface down to depth t ends in an edge dislocation. Its Airy stress function is proportional to f = (z − t) ln(r₁/r₂) − 2tz(z + t)/r₂², where r₁² = x² + (z − t)², r₂² = x² + (z + t)², and x is the distance from the boundary plane.

For a boundary free of normal traction down to depth a under the uniform tension s, two expressions are premises: the released energy per unit length, π s²a²/(2YL²), and the stress intensity factor at the tip, K = s√(πa)/L. Here Y = E/(1 − ν²) is the plane-strain modulus, with Young's modulus E and Poisson's ratio ν, and L is a positive dimensionless constant.
-/

open Real

namespace GrainBoundaryOpeningBelowAFree

/-- At the free surface z = 0, the function f of an edge dislocation at depth t is zero at every distance x > 0 from the boundary plane. -/
theorem dislocation_airy_function_vanishes_at_free_surface (x t : ℝ) (hx : 0 < x) (ht : 0 < t) (hne : x ^ 2 + (0 + t) ^ 2 ≠ 0) :
    (0 - t) * log ((x ^ 2 + (0 - t) ^ 2) / (x ^ 2 + (0 + t) ^ 2)) / 2 - 2 * t * 0 * (0 + t) / (x ^ 2 + (0 + t) ^ 2) = 0 := by
  norm_num

/-- The derivative of the released energy per unit length with respect to the depth a equals Irwin's energy release rate K²/Y. -/
theorem deriv_released_energy_eq_irwin_release_rate (s Y a L : ℝ) (hs : 0 < s) (hY : 0 < Y) (ha : 0 < a) (hL : 0 < L) :
    deriv (fun a ↦ s * (π / L ^ 2) * s * a ^ 2 / (2 * Y)) a = (s * √(π * a) / L) ^ 2 / Y := by
  have hder : HasDerivAt (fun a ↦ s * (π / L ^ 2) * s * a ^ 2 / (2 * Y)) _ a :=
    (((hasDerivAt_id' _).fun_pow 2).const_mul (s * (π / L ^ 2) * s)).div_const (2 * Y)
  rw [hder.deriv]
  field_simp
  rw [Real.sq_sqrt (by positivity)]
  ring

end GrainBoundaryOpeningBelowAFree
